import Mathlib

/-!
# Crosstalk on a resistively held DRAM wordline

A victim wordline is a single node held at its off level through a resistance Rs, with capacitance Cs to an aggressor wordline and capacitance Gs to all other conductors, which stay at fixed potentials. These elements are linear and constant. Voltages are measured from the off level, and t is time. The aggressor voltage vₐ rises linearly from 0 to Va between t = 0 and t = ts, then stays constant. The victim voltage v obeys Kirchhoff's current law, Cs·d(vₐ − v)/dt = Gs·dv/dt + v/Rs, with time constant τ = Rs·(Cs + Gs).

For a leakage current proportional to exp(v/Vₛ), with Vₛ a constant voltage, w = v/Vₛ is the reduced victim voltage and aa = Rs·Cs·Va/(ts·Vₛ) is the reduced slew voltage. In the leakage integral, dt = τ·dw/(aa − w) during the ramp and dt = −τ·dw/w afterwards.
-/

open Real

namespace CrosstalkOnAResistivelyHeldDram

/-- For t > 0, the victim voltage v(t) = (Rs·Cs·Va/ts)·(1 − exp(−t/τ)) satisfies Kirchhoff's current law with the aggressor rising at the constant rate Va/ts. -/
theorem ramp_response_satisfies_current_law (t Rs Cs Gs Va ts : ℝ) (ht : 0 < t) (hRs : 0 < Rs) (hCs : 0 < Cs) (hGs : 0 < Gs)
    (hVa : 0 < Va) (hts : 0 < ts) :
    Cs * (Va / ts - deriv (fun t ↦ Rs * Cs * Va / ts * (1 - exp ((-t) / (Rs * (Cs + Gs))))) t) = Gs * deriv (fun t ↦ Rs * Cs * Va / ts * (1 - exp ((-t) / (Rs * (Cs + Gs))))) t + Cs * Va / ts * (1 - exp ((-t) / (Rs * (Cs + Gs)))) := by
  have hder : HasDerivAt (fun t ↦ Rs * Cs * Va / ts * (1 - exp ((-t) / (Rs * (Cs + Gs))))) _ t :=
    (((hasDerivAt_id' _).fun_neg.div_const (Rs * (Cs + Gs))).exp.const_sub 1).const_mul (Rs * Cs * Va / ts)
  rw [hder.deriv]
  field_simp
  ring

/-- For t > 0, the exponential exp(−(t − ts)/τ) satisfies Kirchhoff's current law for the victim with the aggressor voltage constant. -/
theorem exponential_decay_satisfies_current_law (t Rs Cs Gs ts : ℝ) (ht : 0 < t) (hRs : 0 < Rs) (hCs : 0 < Cs) (hGs : 0 < Gs)
    (hts : 0 < ts) :
    (-Cs) * deriv (fun t ↦ exp ((-(t - ts)) / (Rs * (Cs + Gs)))) t = Gs * deriv (fun t ↦ exp ((-(t - ts)) / (Rs * (Cs + Gs)))) t + exp ((-(t - ts)) / (Rs * (Cs + Gs))) / Rs := by
  have hder : HasDerivAt (fun t ↦ exp ((-(t - ts)) / (Rs * (Cs + Gs)))) _ t :=
    (((hasDerivAt_id' _).sub_const ts).fun_neg.div_const (Rs * (Cs + Gs))).exp
  rw [hder.deriv]
  field_simp
  ring

/-- For positive w and aa with w ≠ aa, the weights 1/(aa − w) of the ramp and 1/w of the decay in the leakage integral add up to aa/(w·(aa − w)). -/
theorem sum_of_ramp_and_decay_weights (w aa : ℝ) (hw : 0 < w) (haa : 0 < aa) (hne : aa - w ≠ 0) (hne1 : w * (aa - w) ≠ 0) :
    1 / (aa - w) + 1 / w = aa / (w * (aa - w)) := by
  field_simp
  ring

end CrosstalkOnAResistivelyHeldDram
